import Mathlib

/-!
# Saturation current of a GaN cascode with source degeneration

A depletion-mode GaN transistor is in series with a silicon transistor that is switched on and acts as a constant resistance r. The GaN gate is held at the outer source terminal, so the voltage across the silicon transistor makes the GaN gate-source voltage negative. Both transistors carry the same steady current. The GaN channel has constant mobility, and its current stays constant beyond pinch-off. Other resistances are neglected.

The GaN threshold voltage is −vt, with vt > 0. The constant k is mobility times gate capacitance per area times channel width divided by channel length. The abbreviation sq stands for √(1 + 2·k·r·vt). Is is the saturation current of the cascode, and ov is the GaN gate overdrive at this current, that is, the gate-source voltage minus the threshold voltage, in the closed form (sq − 1)/(k·r).
-/

open Real

namespace SaturationCurrentOfAGanCascode

/-- The magnitude of the GaN threshold voltage minus the voltage across the silicon resistance at the saturation current equals the closed form of the gate overdrive. -/
theorem threshold_magnitude_sub_source_rise_eq_overdrive (k r vt sq Is ov : ℝ) (hk : 0 < k) (hr : 0 < r) (hvt : 0 < vt)
    (esq : sq = √(1 + 2 * k * r * vt)) (eIs : Is = (1 + k * r * vt - sq) / (k * r ^ 2))
    (eov : ov = (sq - 1) / (k * r)) :
    vt - r * Is = ov := by
  subst eov eIs esq
  field_simp
  ring

/-- The formula for the cascode current below saturation, evaluated at an output voltage equal to the magnitude of the GaN threshold voltage, gives the saturation current. -/
theorem output_characteristic_at_threshold_magnitude_eq_saturation_current (k r vt sq Is : ℝ) (hk : 0 < k) (hr : 0 < r) (hvt : 0 < vt)
    (esq : sq = √(1 + 2 * k * r * vt)) (eIs : Is = (1 + k * r * vt - sq) / (k * r ^ 2)) :
    (1 + k * r * vt - √(1 + 2 * k * r * vt + k ^ 2 * r ^ 2 * (vt - vt) ^ 2)) / (k * r ^ 2) = Is := by
  subst eIs esq
  ring

end SaturationCurrentOfAGanCascode
